import Mathlib

/-!
# Addition energies of a fin corner quantum dot with valley splitting

A quantum dot at zero magnetic field has harmonic orbitals of spacing sd = D, each split into two spin-degenerate valley levels by sv = E_v < D. In the constant-interaction model, nn = N electrons have the charging term ec·(nn−ng)²/2, where ec = e²/C, C is the total capacitance and ng the gate charge. The addition energy A_N is the energy spacing between the entries of electrons N and N+1.

For k_BT ≪ D−E_v, the first four electrons occupy the lowest orbital, with partition functions Z_N (charging excluded). Here v = exp(−E_v/k_BT), and x is the generating variable counting electrons. In the cubic identity, x instead means cosh(E_v/k_BT).

At zero temperature, letting the interaction drift by the fraction eta per electron gives A₁ = ec, A₂ = ec·(1−eta)+sv, A₃ = ec·(1−2·eta) and A₄ = ec·(1−3·eta)+sd−sv. All variables are assumed positive.
-/

open Real

namespace AdditionEnergiesOfAFinCorner

/-- Going from N−1 to N electrons changes the charging term by E_c(N − 1/2 − n_g). -/
theorem charging_term_increment (ec ng nn : ℝ) (hec : 0 < ec) (hng : 0 < ng) (hnn : 0 < nn) :
    ec * (nn - ng) ^ 2 / 2 - ec * (nn - 1 - ng) ^ 2 / 2 = ec * (nn - 1 / 2 - ng) := by
  ring

/-- The generating polynomial (1+x)²(1+vx)² of the four spin and valley states of the lowest orbital has the coefficients Z₀ = 1, Z₁ = 2(1+v), Z₂ = 1+4v+v², Z₃ = 2v(1+v) and Z₄ = v². -/
theorem lowest_orbital_generating_polynomial_expansion (x v : ℝ) (hx : 0 < x) (hv : 0 < v) :
    (1 + x) ^ 2 * (1 + v * x) ^ 2 = 1 + 2 * (1 + v) * x + (1 + 4 * v + v ^ 2) * x ^ 2 + 2 * v * (1 + v) * x ^ 3 + v ^ 2 * x ^ 4 := by
  ring

/-- The cubic (2+x)³ − 8(1+x)², whose vanishing at x = cosh(E_v/k_BT) is the condition for the thermal crossover A₂ = A₁, factors as x(x² − 2x − 4). -/
theorem thermal_crossover_cubic_factorization (x : ℝ) (hx : 0 < x) :
    (2 + x) ^ 3 - 8 * (1 + x) ^ 2 = x * (x ^ 2 - 2 * x - 4) := by
  ring

/-- With a linear drift of the interaction, the combination A₂ − (A₁+A₃)/2 equals the valley splitting E_v, independently of the drift and of E_c. -/
theorem valley_splitting_from_addition_energies_with_drift (ec eta sv : ℝ) (hec : 0 < ec) (heta : 0 < eta) (hsv : 0 < sv) :
    ec * (1 - eta) + sv - (ec + ec * (1 - 2 * eta)) / 2 = sv := by
  ring

/-- With a linear drift of the interaction, the combination A₂ + A₄ − 2A₃ equals the orbital spacing D, independently of the drift, of E_c and of E_v. -/
theorem orbital_spacing_from_addition_energies_with_drift (ec eta sv sd : ℝ) (hec : 0 < ec) (heta : 0 < eta) (hsv : 0 < sv) (hsd : 0 < sd) :
    ec * (1 - eta) + sv + (ec * (1 - 3 * eta) + sd - sv) - 2 * ec * (1 - 2 * eta) = sd := by
  ring

end AdditionEnergiesOfAFinCorner
